import Mathlib

/-!
# Two calculus steps for the Tafel current distribution in a plated through-hole

Copper is plated on the wall of a slender cylindrical hole of radius aa, filled with an undepleted electrolyte that obeys Ohm's law with constant conductivity kap. The local wall current density iw, positive for deposition, follows a Tafel law with slope b per e-fold of current.

The reduced overpotential w is the overpotential minus its value at the centre of the hole, divided by b. Its axial equation is integrated with the substitution s = √(exp(w) − 1), so that w = log(1 + s²), where log is the natural logarithm.

At a fixed axial position, the solution potential at distance r from the axis, minus its value on the axis, is estimated by the parabola −iw·r²/(2·kap·aa). The wall condition requires that −kap times the derivative of the potential with respect to r, at r = aa, equal iw.
-/

open Real

namespace TwoCalculusStepsForTheTafel

/-- For s > 0, the reduced overpotential w = log(1 + s²) has the derivative 2s/(1 + s²) with respect to s. -/
theorem deriv_reduced_overpotential_wrt_substitution_variable (s : ℝ) (hs : 0 < s) :
    deriv (fun s ↦ log (1 + s ^ 2)) s = 2 * s / (1 + s ^ 2) := by
  have hder : HasDerivAt (fun s ↦ log (1 + s ^ 2)) _ s :=
    (((hasDerivAt_id' _).fun_pow 2).const_add 1).log (by positivity)
  rw [hder.deriv]
  ring

/-- For positive aa, kap and iw, the potential −iw·r²/(2·kap·aa) satisfies the wall condition: −kap times its derivative with respect to r, taken at r = aa, equals the wall current density iw. -/
theorem parabolic_radial_potential_satisfies_wall_condition (aa kap iw : ℝ) (haa : 0 < aa) (hkap : 0 < kap) (hiw : 0 < iw) :
    (-kap) * deriv (fun r ↦ (-iw) * r ^ 2 / (2 * kap * aa)) aa = iw := by
  have hder : HasDerivAt (fun r ↦ (-iw) * r ^ 2 / (2 * kap * aa)) _ aa :=
    (((hasDerivAt_id' _).fun_pow 2).const_mul (-iw)).div_const (2 * kap * aa)
  rw [hder.deriv]
  field_simp
  ring

end TwoCalculusStepsForTheTafel
